import Mathlib

/-!
# Field redistribution in an air gap between two SiCN liners

Two parallel Cu lines face each other, each covered by a SiCN liner of thickness w, with an air gap of width b between the liners. The stack is planar and initially free of field and charge. A voltage U is switched on abruptly at time zero and then held; t is the time since switching. Liners and gap have constant absolute permittivities e1 and e2 and constant conductivities s1 and s2, respectively. The total liner thickness is a = 2w. Abbreviations are Ka = e1·b + e2·a, Kg = s1·b + s2·a and Bx = e2·s1 − e1·s2. F1 is the field in each liner and F2 the field in the gap at time t, both counted positive from the positive line to the other. Their formulas, which relax exponentially with time constant Ka/Kg, are taken as given.
-/

open Real

namespace FieldRedistributionInAnAirGap

/-- At any time t after switching, the voltage across the two liners together and the voltage across the gap add up to the applied voltage U. -/
theorem layer_voltages_sum_to_applied_voltage (e1 e2 s1 s2 w b U t a Ka Kg F1 F2 : ℝ) (he1 : 0 < e1) (he2 : 0 < e2) (hs1 : 0 < s1)
    (hs2 : 0 < s2) (hw : 0 < w) (hb : 0 < b) (hU : 0 < U) (ht : 0 < t) (ea : a = 2 * w)
    (eKa : Ka = e1 * b + e2 * a) (eKg : Kg = s1 * b + s2 * a)
    (eF1 : F1 = U * s2 / Kg + (U * e2 / Ka - U * s2 / Kg) * exp ((-t) * Kg / Ka))
    (eF2 : F2 = U * s1 / Kg + (U * e1 / Ka - U * s1 / Kg) * exp ((-t) * Kg / Ka)) :
    a * F1 + b * F2 = U := by
  subst eF2 eF1 eKg eKa ea
  field_simp
  ring

/-- The liner field just after switching, U·e2/Ka, minus the steady liner field, U·s2/Kg, equals b·U·Bx/(Ka·Kg). -/
theorem initial_minus_steady_liner_field (e1 e2 s1 s2 w b U Bx a Ka Kg : ℝ) (he1 : 0 < e1) (he2 : 0 < e2) (hs1 : 0 < s1)
    (hs2 : 0 < s2) (hw : 0 < w) (hb : 0 < b) (hU : 0 < U) (eBx : Bx = e2 * s1 - e1 * s2)
    (ea : a = 2 * w) (eKa : Ka = e1 * b + e2 * a) (eKg : Kg = s1 * b + s2 * a) :
    U * e2 / Ka - U * s2 / Kg = b * U * Bx / (Ka * Kg) := by
  subst eKg eKa ea eBx
  field_simp
  ring

/-- The displacement in the gap minus that in the liner, which is the charge per area at the interface nearer the positive line, equals U·Bx/Kg times 1 − exp(−t·Kg/Ka). -/
theorem interface_charge_at_time_t (e1 e2 s1 s2 w b U t Bx a Ka Kg F1 F2 : ℝ) (he1 : 0 < e1) (he2 : 0 < e2) (hs1 : 0 < s1)
    (hs2 : 0 < s2) (hw : 0 < w) (hb : 0 < b) (hU : 0 < U) (ht : 0 < t)
    (eBx : Bx = e2 * s1 - e1 * s2) (ea : a = 2 * w) (eKa : Ka = e1 * b + e2 * a)
    (eKg : Kg = s1 * b + s2 * a)
    (eF1 : F1 = U * s2 / Kg + (U * e2 / Ka - U * s2 / Kg) * exp ((-t) * Kg / Ka))
    (eF2 : F2 = U * s1 / Kg + (U * e1 / Ka - U * s1 / Kg) * exp ((-t) * Kg / Ka)) :
    e2 * F2 - e1 * F1 = U * Bx / Kg * (1 - exp ((-t) * Kg / Ka)) := by
  subst eF2 eF1 eKg eKa ea eBx
  ring

/-- The sum of conduction and displacement current densities in the liners equals the constant U·s1·s2/Kg plus an exponentially decaying term proportional to the square of Bx. -/
theorem liner_total_current_density_at_time_t (e1 e2 s1 s2 w b U t Bx a Ka Kg F1 : ℝ) (he1 : 0 < e1) (he2 : 0 < e2) (hs1 : 0 < s1)
    (hs2 : 0 < s2) (hw : 0 < w) (hb : 0 < b) (hU : 0 < U) (ht : 0 < t)
    (eBx : Bx = e2 * s1 - e1 * s2) (ea : a = 2 * w) (eKa : Ka = e1 * b + e2 * a)
    (eKg : Kg = s1 * b + s2 * a)
    (eF1 : F1 = U * s2 / Kg + (U * e2 / Ka - U * s2 / Kg) * exp ((-t) * Kg / Ka)) :
    s1 * F1 + e1 * deriv (fun t ↦ U * s2 / (s1 * b + s2 * (2 * w)) + (U * e2 / (e1 * b + e2 * (2 * w)) - U * s2 / (s1 * b + s2 * (2 * w))) * exp ((-t) * (s1 * b + s2 * (2 * w)) / (e1 * b + e2 * (2 * w)))) t = U * s1 * s2 / Kg + a * b * U * Bx ^ 2 / (Ka ^ 2 * Kg) * exp ((-t) * Kg / Ka) := by
  subst eF1 eKg eKa ea eBx
  have hder : HasDerivAt (fun t ↦ U * s2 / (s1 * b + s2 * (2 * w)) + (U * e2 / (e1 * b + e2 * (2 * w)) - U * s2 / (s1 * b + s2 * (2 * w))) * exp ((-t) * (s1 * b + s2 * (2 * w)) / (e1 * b + e2 * (2 * w)))) _ t :=
    ((((hasDerivAt_id' _).fun_neg.mul_const (s1 * b + s2 * (2 * w))).div_const (e1 * b + e2 * (2 * w))).exp.const_mul (U * e2 / (e1 * b + e2 * (2 * w)) - U * s2 / (s1 * b + s2 * (2 * w)))).const_add (U * s2 / (s1 * b + s2 * (2 * w)))
  rw [hder.deriv]
  field_simp
  ring

end FieldRedistributionInAnAirGap
